import Mathlib

/-!
# Neutral fraction and capacitance of an amphoteric interface centre

Identical, independent interface centres, N per unit area, are in equilibrium with silicon at Fermi level E_F. Each is empty (positive, one state), singly occupied (neutral, two spin states) or doubly occupied (negative, one state). The energies needed to add the first and second electron are e1 and e2, and t is the thermal energy kT. Gibbs weights give the neutral fraction

p₀ = 1/[1 + exp((e1 − E_F)/t)/2 + exp((E_F − e2)/t)/2].

With a = exp((e2 − e1)/(2t)) and z = cosh((E_F − (e1 + e2)/2)/t), this becomes p₀ = 1/(1 + z/a). The equilibrium capacitance of the centres per unit area is

C = (q²N/t)(1 + az)/(a + z)²,

where q is the elementary charge. For a > 2, C has two peaks, both at z = a − 2/a. The theorems take these expressions as given.
-/

open Real

namespace NeutralFractionAndCapacitanceOfAn

/-- With the Fermi level at the midpoint (e1 + e2)/2 of the two levels, the neutral fraction equals 1/[1 + exp(−(e2 − e1)/(2t))]. -/
theorem neutral_fraction_at_level_midpoint (e1 e2 t : ℝ) (ht : 0 < t) :
    1 / (1 + exp ((e1 - (e1 + e2) / 2) / t) / 2 + exp (((e1 + e2) / 2 - e2) / t) / 2) = 1 / (1 + exp ((-(e2 - e1)) / (2 * t))) := by
  ring

/-- For positive a and z, the derivative with respect to z of the dimensionless capacitance factor (1 + az)/(a + z)² is (a² − 2 − az)/(a + z)³. -/
theorem deriv_capacitance_factor_wrt_z (z a : ℝ) (hz : 0 < z) (ha : 0 < a) :
    deriv (fun z ↦ (1 + a * z) / (a + z) ^ 2) z = (a ^ 2 - 2 - a * z) / (a + z) ^ 3 := by
  have hder : HasDerivAt (fun z ↦ (1 + a * z) / (a + z) ^ 2) _ z :=
    (((hasDerivAt_id' _).const_mul a).const_add 1).fun_div (((hasDerivAt_id' _).const_add a).fun_pow 2) (by positivity)
  rw [hder.deriv]
  field_simp
  ring

/-- At z = a − 2/a, the position of the capacitance peaks when a > 2, the expression 1/(1 + z/a) for the neutral fraction equals 1/(2(1 − 1/a²)), provided a is positive and both denominators are nonzero. -/
theorem neutral_fraction_at_capacitance_peaks (a : ℝ) (ha : 0 < a) (hne : 1 + (a - 2 / a) / a ≠ 0) (hne1 : 2 * (1 - 1 / a ^ 2) ≠ 0) :
    1 / (1 + (a - 2 / a) / a) = 1 / (2 * (1 - 1 / a ^ 2)) := by
  grind

end NeutralFractionAndCapacitanceOfAn
